import Mathlib

/-!
# The trapezoidal rule applied to a relaxing charge mode

A mode of a linear device has charge q and current j = dq/dt = (u − q)/τ, with time constant τ and drive u (the steady-state charge at the present gate voltage). The trapezoidal rule with constant step Δt, solved exactly, advances it by qₙ₊₁ − qₙ = (Δt/2)(jₙ + jₙ₊₁). Write a = Δt/(2τ) and r = (1 − a)/(1 + a) for the step factor; the mode is stiff if a > 1.

In the theorems, hs is Δt, ts is τ and xs is a, so 2·xs·ts is Δt. In the theorem on constant drive, ys is the deviation qₙ − u from the steady state. In the current recurrence, ys is the charge qₙ itself, us is the drive uₙ and vs is the next drive uₙ₊₁. All these variables are assumed positive.
-/

open Real

namespace TheTrapezoidalRuleAppliedToA

/-- At constant drive, multiplying a positive deviation yₙ from the steady state by r gives a value yₙ₊₁ that satisfies the trapezoidal step yₙ₊₁ − yₙ = −(Δt/2)(yₙ/τ + yₙ₊₁/τ). -/
theorem step_factor_solves_trapezoidal_step_at_constant_drive (hs ts ys : ℝ) (hhs : 0 < hs) (hts : 0 < ts) (hys : 0 < ys) :
    ys * (1 - hs / (2 * ts)) / (1 + hs / (2 * ts)) - ys = (-(hs / 2)) * (ys / ts + ys * (1 - hs / (2 * ts)) / (1 + hs / (2 * ts)) / ts) := by
  field_simp
  ring

/-- The step factor r equals its large-step form −(1 − 4τ/Δt) minus the remainder 8τ²/(Δt(Δt + 2τ)). -/
theorem step_factor_eq_stiff_form_minus_remainder (hs ts : ℝ) (hhs : 0 < hs) (hts : 0 < ts) :
    (1 - hs / (2 * ts)) / (1 + hs / (2 * ts)) = (-(1 - 4 * ts / hs)) - 8 * ts ^ 2 / (hs * (hs + 2 * ts)) := by
  field_simp
  ring

/-- Replacing a by 1/a reverses the sign of the step factor and keeps its magnitude: r(1/a) = −r(a). -/
theorem step_factor_changes_sign_under_reciprocal (xs : ℝ) (hxs : 0 < xs) :
    (1 - 1 / xs) / (1 + 1 / xs) = (-(1 - xs)) / (1 + xs) := by
  field_simp
  ring

/-- For the trapezoidal charge update qₙ₊₁ = ((1 − a)qₙ + a(uₙ + uₙ₊₁))/(1 + a), with qₙ, uₙ and uₙ₊₁ positive, the current obeys jₙ₊₁ = r·jₙ + (1 − r)(uₙ₊₁ − uₙ)/Δt. -/
theorem current_recurrence_from_charge_update (ts xs ys us vs : ℝ) (hts : 0 < ts) (hxs : 0 < xs) (hys : 0 < ys) (hus : 0 < us)
    (hvs : 0 < vs) :
    (vs - ((1 - xs) * ys + xs * (us + vs)) / (1 + xs)) / ts = (1 - xs) / (1 + xs) * (us - ys) / ts + (1 - (1 - xs) / (1 + xs)) * (vs - us) / (2 * xs * ts) := by
  field_simp
  ring

/-- The factor (1 + r)/2, which turns a current into the mean of that current and the next at constant drive, equals 1/(1 + a). -/
theorem mean_of_one_and_step_factor (xs : ℝ) (hxs : 0 < xs) :
    (1 + (1 - xs) / (1 + xs)) / 2 = 1 / (1 + xs) := by
  field_simp
  ring

/-- The expression 2a/((1 + a)(1 − r)), the closed form of the total transferred charge divided by the height of a jump in the drive, equals 1. Its denominator is assumed nonzero. -/
theorem total_charge_fraction_closed_form_eq_one (xs : ℝ) (hxs : 0 < xs) (hne : (1 + xs) * (1 - (1 - xs) / (1 + xs)) ≠ 0) :
    2 * xs / ((1 + xs) * (1 - (1 - xs) / (1 + xs))) = 1 := by
  grind

end TheTrapezoidalRuleAppliedToA
